import Mathlib

/-!
# Broadening of a sputtered marker by ballistic mixing

A thin, dilute marker buried in a steadily sputtered solid is mixed by short isotropic relocations, treated as diffusion with coefficient D(x), in a damaged zone of depth L. Lengths are in units of L; x is the depth below the receding surface, c the marker concentration, and ℓ = D/v, with v the erosion speed. A relaxation flow of velocity dD/dx keeps the host density constant. The first moment m₁ = ∫θc dθ, with θ the depth eroded since the marker entered the zone, obeys ℓ·dm₁/dx + m₁ = 1−x. Writing m₁ = 1−x+w, with w(0) = 0, the sputter signal has variance 2∫₀¹w dx. The mixing parameter ep is half the variance in the narrow-marker approximation. Uniform energy deposition gives ℓ = ep, with w denoted wB; linearly falling deposition gives ℓ = aa·(1−x), where aa = 2·ep.
-/

open Real

namespace BroadeningOfASputteredMarkerBy

/-- For the sample functions D = exp(−x) and c = sin x at x > 0, the relocation current −d(Dc)/dx and the relaxation current (dD/dx)·c add up to −D·dc/dx. -/
theorem marker_current_identity_for_sample_functions (x : ℝ) (hx : 0 < x) :
    (-deriv (fun x ↦ exp (-x) * sin x) x) + deriv (fun x ↦ exp (-x)) x * sin x = (-exp (-x)) * deriv (fun x ↦ sin x) x := by
  have hder1 : HasDerivAt (fun x ↦ exp (-x) * sin x) _ x :=
    (hasDerivAt_id' _).fun_neg.exp.fun_mul (hasDerivAt_id' _).sin
  have hder2 : HasDerivAt (fun x ↦ exp (-x)) _ x :=
    (hasDerivAt_id' _).fun_neg.exp
  have hder3 : HasDerivAt (fun x ↦ sin x) _ x :=
    (hasDerivAt_id' _).sin
  rw [hder1.deriv, hder2.deriv, hder3.deriv]
  ring

/-- For uniform deposition with ep > 0, the function wB = ep·(1 − exp(−x/ep)) satisfies ep·dwB/dx + wB = ep at x > 0. -/
theorem uniform_deposition_w_solves_ode (x ep wB : ℝ) (hx : 0 < x) (hep : 0 < ep) (ewB : wB = ep * (1 - exp ((-x) / ep))) :
    ep * deriv (fun x ↦ ep * (1 - exp ((-x) / ep))) x + wB = ep := by
  subst ewB
  have hder : HasDerivAt (fun x ↦ ep * (1 - exp ((-x) / ep))) _ x :=
    (((hasDerivAt_id' _).fun_neg.div_const ep).exp.const_sub 1).const_mul ep
  rw [hder.deriv]
  field_simp
  ring

/-- For uniform deposition with ep > 0, the function m₁ = 1 − x + wB, with wB = ep·(1 − exp(−x/ep)), satisfies the first-moment equation ep·dm₁/dx + m₁ = 1 − x at x > 0. -/
theorem uniform_deposition_first_moment_solves_ode (x ep wB : ℝ) (hx : 0 < x) (hep : 0 < ep) (ewB : wB = ep * (1 - exp ((-x) / ep))) :
    ep * deriv (fun x ↦ 1 - x + ep * (1 - exp ((-x) / ep))) x + (1 - x + wB) = 1 - x := by
  subst ewB
  have hder : HasDerivAt (fun x ↦ 1 - x + ep * (1 - exp ((-x) / ep))) _ x :=
    ((hasDerivAt_id' _).const_sub 1).fun_add ((((hasDerivAt_id' _).fun_neg.div_const ep).exp.const_sub 1).const_mul ep)
  rw [hder.deriv]
  field_simp
  ring

/-- For aa > 0 and aa ≠ 1, the expression (2·aa/(1 − aa))·(1/2 − aa/(1 + aa)) for the signal variance under linearly falling deposition equals aa/(1 + aa). -/
theorem linear_deposition_variance_expression_simplifies (aa : ℝ) (haa : 0 < aa) (hne : 1 - aa ≠ 0) :
    2 * aa / (1 - aa) * (1 / 2 - aa / (1 + aa)) = aa / (1 + aa) := by
  field_simp
  ring

end BroadeningOfASputteredMarkerBy
